import Mathlib

/-!
# Free Energy of Crystallisation in a Thin Amorphous Film

A flat, uniform amorphous film of thickness x lies between a substrate (bottom) and a gas (top). It crystallises at fixed temperature, pressure, composition and lateral area, and its thickness becomes r x. The bulk free energies per volume of each phase's own material are fa (amorphous) and fc (crystalline). The interface energies per area are at' (top) and ab (bottom) for the amorphous film, ct (top) and cb (bottom) for the crystalline film.

For a circular crystalline patch that spans the film, the two phases have equal densities, and the crystal has no strain or grain boundaries. D is the bulk free energy released per volume crystallised, s is the sum of the two crystalline interface energies minus the sum of the two amorphous ones, and g is the energy per area of the patch's vertical rim.
-/

open Real

namespace FreeEnergyOfCrystallisationInA

/-- The free energy per area of the crystalline film minus that of the amorphous film equals the change in interface energies, ct + cb − at' − ab, minus the bulk term (fa − r fc) x. -/
theorem film_crystallisation_free_energy_change (x r ct cb at' ab fa fc : ℝ) (hx : 0 < x) (hr : 0 < r) :
    fc * r * x + ct + cb - (fa * x + at' + ab) = ct + cb - at' - ab - (fa - r * fc) * x := by
  ring

/-- At the radius g x/(D x − s), the free energy of the crystalline patch relative to the amorphous film is π g² x²/(D x − s). -/
theorem patch_free_energy_at_critical_radius (x D s g : ℝ) (hx : 0 < x) (hD : 0 < D) (hs : 0 < s) (hg : 0 < g) (hne : D * x - s ≠ 0) :
    2 * π * (g * x / (D * x - s)) * x * g - π * (g * x / (D * x - s)) ^ 2 * (D * x - s) = π * g ^ 2 * x ^ 2 / (D * x - s) := by
  field_simp
  ring

end FreeEnergyOfCrystallisationInA
